import Mathlib

/-!
# Platinum pulses blocked by hydrogen: sensitivity to the deposit of the double-length pulse

Platinum is deposited by single pulses, each on a fresh surface free of hydrogen. During a pulse, hydrogen blocks free sites with a first-order constant k and does not leave. Platinum grows only on free sites, at a constant rate per free site, and leaves a free site on top of itself. The deposit therefore approaches a saturated amount.

The symbol a is the number of platinum atoms deposited per area by a pulse of length τ, and b is the number per area for a pulse of length 2τ. The symbol q stands for exp(−kτ), the fraction of sites still free after the time τ. In this model b = a(1 + q), and the derivatives with respect to b are taken at this value, with a held fixed.
-/

open Real

namespace PlatinumPulsesBlockedByHydrogenSensitivity

/-- The saturated deposit, written as a²/(2a − b), has the derivative 1/(1 − q)² with respect to the deposit b of the double-length pulse, at b = a(1 + q) with q ≠ 1. -/
theorem deriv_saturated_deposit_wrt_double_pulse_deposit (a q : ℝ) (ha : 0 < a) (hq : 0 < q) (hne : 2 * a - a * (1 + q) ≠ 0)
    (hne1 : (1 - q) ^ 2 ≠ 0) :
    deriv (fun b ↦ a ^ 2 / (2 * a - b)) (a * (1 + q)) = 1 / (1 - q) ^ 2 := by
  have hder : HasDerivAt (fun b ↦ a ^ 2 / (2 * a - b)) _ (a * (1 + q)) :=
    (hasDerivAt_const _ (a ^ 2)).fun_div ((hasDerivAt_id' _).const_sub (2 * a)) (by positivity)
  rw [hder.deriv]
  field_simp
  ring

/-- The deposit predicted for a pulse of length 4τ, written as b(1 + (b/a − 1)²), has the derivative 1 + 2q + 3q² with respect to the deposit b of the double-length pulse, at b = a(1 + q). -/
theorem deriv_predicted_quadruple_pulse_deposit_wrt_double_pulse_deposit (a q : ℝ) (ha : 0 < a) (hq : 0 < q) :
    deriv (fun b ↦ b * (1 + (b / a - 1) ^ 2)) (a * (1 + q)) = 1 + 2 * q + 3 * q ^ 2 := by
  have hder : HasDerivAt (fun b ↦ b * (1 + (b / a - 1) ^ 2)) _ (a * (1 + q)) :=
    (hasDerivAt_id' _).fun_mul (((((hasDerivAt_id' _).div_const a).sub_const 1).fun_pow 2).const_add 1)
  rw [hder.deriv]
  field_simp
  ring

end PlatinumPulsesBlockedByHydrogenSensitivity
